import Mathlib

/-!
# Removal of an Oxide Film by Growing Voids

An oxide film of uniform thickness covers a flat substrate at constant temperature. At time 0 it opens at pinholes whose positions are independent and uniformly distributed, and no others form later. Each pinhole becomes a circular void whose radius grows at constant speed; voids may overlap, and oxide outside them keeps its full thickness.

Here n is the number of pinholes per unit area, v the speed of the void edges and t the time. For a finite film without boundary, x is the area of a disc of radius vt divided by the film area. For a large film, rem is the fraction of oxide remaining at time t, exp(−πnv²t²), and rate is the removal rate, 2πnv²t · rem, counted positive when oxide disappears. This rate peaks at the time 1/(v√(2πn)).
-/

open Real

namespace RemovalOfAnOxideFilmBy

/-- The square of the probability 1 − x that a pinhole misses one disc exceeds the probability 1 − 2x that it misses two non-overlapping discs by exactly x². -/
theorem one_disc_miss_probability_sq_sub_two_disc_miss_probability (x : ℝ) (hx : 0 < x) :
    (1 - x) ^ 2 - (1 - 2 * x) = x ^ 2 := by
  ring

/-- The negative time derivative of the remaining fraction exp(−πnv²t²) is 2πnv²t times the remaining fraction. -/
theorem removal_rate_eq_neg_deriv_remaining_fraction (n v t rem rate : ℝ) (hn : 0 < n) (hv : 0 < v) (ht : 0 < t)
    (erem : rem = exp ((-π) * n * v ^ 2 * t ^ 2))
    (erate : rate = 2 * π * n * v ^ 2 * t * rem) :
    -deriv (fun t ↦ exp ((-π) * n * v ^ 2 * t ^ 2)) t = rate := by
  subst erate erem
  have hder : HasDerivAt (fun t ↦ exp ((-π) * n * v ^ 2 * t ^ 2)) _ t :=
    (((hasDerivAt_id' _).fun_pow 2).const_mul ((-π) * n * v ^ 2)).exp
  rw [hder.deriv]
  ring

/-- At the time 1/(v√(2πn)), the removal rate 2πnv²t exp(−πnv²t²) has the value v√(2πn) exp(−1/2). -/
theorem removal_rate_at_peak_time (n v : ℝ) (hn : 0 < n) (hv : 0 < v) :
    2 * π * n * v ^ 2 * (1 / (v * √(2 * π * n))) * exp ((-π) * n * v ^ 2 * (1 / (v * √(2 * π * n))) ^ 2) = v * √(2 * π * n) * exp ((-1) / 2) := by
  grind

end RemovalOfAnOxideFilmBy
